import Mathlib

/-!
# Radial moments and Coulomb repulsion of a split-shell 1s1s′ function

The two-electron ion Be²⁺ is modelled, in atomic units, by the singlet function φ_a(1)φ_b(2) + φ_b(1)φ_a(2), with normalized orbitals φ_ζ ∝ exp(−ζr). Here a and b are the positive exponents, m = (a+b)/2 is their mean, t = ((a−b)/(a+b))² is their squared relative splitting, and Sab = 8(ab)^(3/2)/(a+b)³ is the overlap, with Sab² = (1−t)³.

The following are taken as premises. The one-electron density averages the clouds φ_a², φ_b², φ_m² with weights 1, 1, 2·Sab². Each cloud φ_ζ² has ⟨1/r⟩ = ζ and ⟨r²⟩ = 3/ζ², so the density has ⟨r²⟩ = (3/m²)·((1+t)/(1−t)² + (1−t)³)/(1 + (1−t)³). The Coulomb repulsion between φ_a² and φ_b² is J = ab(a² + 3ab + b²)/(a+b)³.

Gt denotes G(t) = t(3−t)/((1−t)²(1 + (1−t)³)). The theorems are algebraic identities for these expressions.
-/

open Real

namespace RadialMomentsAndCoulombRepulsionOf

/-- The average of the clouds' ⟨1/r⟩ values a, b and (a+b)/2, with weights 1, 1 and 2·Sab², equals the mean exponent (a+b)/2. -/
theorem inverse_radius_moment_eq_mean_exponent (a b Sab : ℝ) (ha : 0 < a) (hb : 0 < b) (eSab : Sab = 8 * (√(a * b)) ^ 3 / (a + b) ^ 3) :
    (a + b + Sab ^ 2 * (a + b)) / (2 * (1 + Sab ^ 2)) = (a + b) / 2 := by
  subst eSab
  field_simp

/-- When both exponents equal m > 0, the expression for the Coulomb repulsion J reduces to 5m/8. -/
theorem coulomb_repulsion_at_equal_exponents (m : ℝ) (hm : 0 < m) :
    m * m * (m ^ 2 + 3 * m * m + m ^ 2) / (m + m) ^ 3 = 5 * m / 8 := by
  field_simp
  ring

end RadialMomentsAndCoulombRepulsionOf
